import Mathlib

/-!
# Fermi-level pinning by gap states at a metal–semiconductor contact

A semiconductor is modelled as chains of period d, one per area s, with two electrons per period and gap G. At a metal contact its gap states have density D = 2/(π·s·G) per area and energy and mean depth δ = hb·(hb·π/(d·m0))/G. Here hb is the reduced Planck constant, m0 the electron mass, q the elementary charge, e0 the vacuum permittivity and ei the relative permittivity of the interface layer.

The electron barrier is y + S·(w − y), with 1/S − 1 = q²·D·δ/(ei·e0). S is the pinning factor, w the metal work function minus the electron affinity, and y the energy of the neutrality level below the conduction band edge. S changes from v to u, and y to y + r.

The electronic dielectric constant is 1 + x, where x is the squared ratio of plasmon energy to gap (Penn relation).
-/

open Real

namespace FermiLevelPinningByGapStates

/-- The value of 1/S − 1 given by the density and depth of the gap states equals the squared ratio of plasmon energy to gap, divided by the relative permittivity of the interface layer. -/
theorem gap_state_pinning_term_eq_plasmon_gap_ratio_sq_div_permittivity (G hb m0 d s q e0 ei : ℝ) (hG : 0 < G) (hhb : 0 < hb) (hm0 : 0 < m0) (hd : 0 < d)
    (hs : 0 < s) (hq : 0 < q) (he0 : 0 < e0) (hei : 0 < ei) :
    q ^ 2 * (2 / (π * s * G)) * (hb * (hb * π / (d * m0)) / G) / (ei * e0) = hb ^ 2 * (2 * q ^ 2 / (s * d * m0 * e0)) / G ^ 2 / ei := by
  field_simp

/-- When the pinning factor and the neutrality level both change at fixed w, the barrier shifts by (u − v)·(w − y) plus (1 − u) times the shift r of the neutrality level. -/
theorem barrier_shift_eq_pinning_part_add_neutrality_level_part (w y r u v : ℝ) :
    y + r + u * (w - y - r) - (y + v * (w - y)) = (u - v) * (w - y) + (1 - u) * r := by
  ring

/-- If 1/S − 1 is x/(1 + x), as for an interface layer with the electronic dielectric constant of the crystal, its local exponent in x is the reciprocal of that constant, 1/(1 + x). -/
theorem local_exponent_eq_inv_dielectric_constant_for_matched_layer (x : ℝ) (hx : 0 < x) :
    x * deriv (fun x ↦ log (x / (1 + x))) x = 1 / (1 + x) := by
  have hder : HasDerivAt (fun x ↦ log (x / (1 + x))) _ x :=
    ((hasDerivAt_id' _).fun_div ((hasDerivAt_id' _).const_add 1) (by positivity)).log (by positivity)
  rw [hder.deriv]
  field_simp
  ring

end FermiLevelPinningByGapStates
